import Mathlib

/-!
# Optimal Tikhonov damping of a boron depth profile

Boron X-ray fluorescence readings at several glancing angles are modelled as y = Kx + ε, with known matrix K, layer concentration deviations x from the ensemble mean, and noise ε. All entries of x and ε are uncorrelated, with zero mean and standard deviations ta and sg, respectively. The Tikhonov estimate minimises |y−Kb|² + lam·|b|² over trial profiles b.

Consider one component, with singular value s > 0. Along its left singular vector, y1 is the datum and x2 the noise. Along its right singular vector, x1 is the amplitude of b (first theorem) or x (second theorem), and dv is estimated minus true amplitude. The expected squared error at penalty lam > 0 is taken as er = (lam²·ta²+s²·sg²)/(s²+lam)². Further, lopt = sg²/ta² is the optimal penalty, emin = sg²·ta²/(s²·ta²+sg²) the least expected squared error, q = s²/lopt and r = lam/lopt.
-/

open Real

namespace OptimalTikhonovDampingOfABoron

/-- One component's term in the Tikhonov cost equals (s² + lam) times the squared distance of the trial amplitude x1 from s·y1/(s² + lam), plus a term independent of x1. -/
theorem component_cost_completed_square (s lam x1 y1 : ℝ) (hs : 0 < s) (hlam : 0 < lam) :
    (y1 - s * x1) ^ 2 + lam * x1 ^ 2 = (s ^ 2 + lam) * (x1 - s * y1 / (s ^ 2 + lam)) ^ 2 + lam * y1 ^ 2 / (s ^ 2 + lam) := by
  field_simp
  ring

/-- For the datum s·x1 + x2, the estimate minus the true amplitude x1 is the sum of the damping bias −lam·x1/(s² + lam) and the filtered noise s·x2/(s² + lam). -/
theorem component_error_eq_bias_plus_noise (s lam x1 x2 dv : ℝ) (hs : 0 < s) (hlam : 0 < lam)
    (edv : dv = s * (s * x1 + x2) / (s ^ 2 + lam) - x1) :
    dv = ((-lam) * x1 + s * x2) / (s ^ 2 + lam) := by
  subst edv
  field_simp
  ring

/-- For a true amplitude ta, the squared error of the estimate, averaged over the two noise values +sg and −sg, equals er. -/
theorem squared_error_averaged_over_noise_signs (s sg ta lam er : ℝ) (hs : 0 < s) (hsg : 0 < sg) (hta : 0 < ta) (hlam : 0 < lam)
    (eer : er = (lam ^ 2 * ta ^ 2 + s ^ 2 * sg ^ 2) / (s ^ 2 + lam) ^ 2) :
    ((s * (s * ta + sg) / (s ^ 2 + lam) - ta) ^ 2 + (s * (s * ta + (-sg)) / (s ^ 2 + lam) - ta) ^ 2) / 2 = er := by
  subst eer
  field_simp
  ring

/-- The derivative of the expected squared error with respect to the penalty lam is 2s²(lam·ta² − sg²)/(s² + lam)³. -/
theorem derivative_of_error_with_respect_to_penalty (s sg ta lam : ℝ) (hs : 0 < s) (hsg : 0 < sg) (hta : 0 < ta) (hlam : 0 < lam) :
    deriv (fun lam ↦ (lam ^ 2 * ta ^ 2 + s ^ 2 * sg ^ 2) / (s ^ 2 + lam) ^ 2) lam = 2 * s ^ 2 * (lam * ta ^ 2 - sg ^ 2) / (s ^ 2 + lam) ^ 3 := by
  have hder : HasDerivAt (fun lam ↦ (lam ^ 2 * ta ^ 2 + s ^ 2 * sg ^ 2) / (s ^ 2 + lam) ^ 2) _ lam :=
    ((((hasDerivAt_id' _).fun_pow 2).mul_const (ta ^ 2)).add_const (s ^ 2 * sg ^ 2)).fun_div (((hasDerivAt_id' _).const_add (s ^ 2)).fun_pow 2) (by positivity)
  rw [hder.deriv]
  field_simp
  ring

/-- At the penalty lopt = sg²/ta², the expected squared error equals emin. -/
theorem error_at_optimal_penalty (s sg ta emin lopt : ℝ) (hs : 0 < s) (hsg : 0 < sg) (hta : 0 < ta)
    (eemin : emin = sg ^ 2 * ta ^ 2 / (s ^ 2 * ta ^ 2 + sg ^ 2))
    (elopt : lopt = sg ^ 2 / ta ^ 2) :
    (lopt ^ 2 * ta ^ 2 + s ^ 2 * sg ^ 2) / (s ^ 2 + lopt) ^ 2 = emin := by
  subst elopt eemin
  field_simp
  ring

/-- The error emin is the reciprocal of the sum of s²/sg², from the measurement, and 1/ta², from the prior. -/
theorem least_error_eq_reciprocal_of_summed_precisions (s sg ta emin : ℝ) (hs : 0 < s) (hsg : 0 < sg) (hta : 0 < ta)
    (eemin : emin = sg ^ 2 * ta ^ 2 / (s ^ 2 * ta ^ 2 + sg ^ 2)) :
    1 / (s ^ 2 / sg ^ 2 + 1 / ta ^ 2) = emin := by
  subst eemin
  field_simp

/-- The error er equals emin plus the squared difference of 1/(s² + lam) and 1/(s² + lopt), multiplied by s⁴·ta² + s²·sg², the expression for the mean square of s·y1. -/
theorem error_eq_least_error_plus_mean_square_shift (s sg ta lam emin er lopt : ℝ) (hs : 0 < s) (hsg : 0 < sg) (hta : 0 < ta)
    (hlam : 0 < lam) (eemin : emin = sg ^ 2 * ta ^ 2 / (s ^ 2 * ta ^ 2 + sg ^ 2))
    (eer : er = (lam ^ 2 * ta ^ 2 + s ^ 2 * sg ^ 2) / (s ^ 2 + lam) ^ 2)
    (elopt : lopt = sg ^ 2 / ta ^ 2) :
    emin + (1 / (s ^ 2 + lam) - 1 / (s ^ 2 + lopt)) ^ 2 * (s ^ 4 * ta ^ 2 + s ^ 2 * sg ^ 2) = er := by
  subst elopt eer eemin
  field_simp
  ring

/-- The error er at the penalty lam equals emin plus the excess ta²·s²·(lam − lopt)²/[(s² + lam)²(s² + lopt)]. -/
theorem excess_error_from_penalty_mismatch (s sg ta lam emin er lopt : ℝ) (hs : 0 < s) (hsg : 0 < sg) (hta : 0 < ta)
    (hlam : 0 < lam) (eemin : emin = sg ^ 2 * ta ^ 2 / (s ^ 2 * ta ^ 2 + sg ^ 2))
    (eer : er = (lam ^ 2 * ta ^ 2 + s ^ 2 * sg ^ 2) / (s ^ 2 + lam) ^ 2)
    (elopt : lopt = sg ^ 2 / ta ^ 2) :
    emin + ta ^ 2 * s ^ 2 * (lam - lopt) ^ 2 / ((s ^ 2 + lam) ^ 2 * (s ^ 2 + lopt)) = er := by
  subst elopt eer eemin
  field_simp
  ring

/-- The error emin equals the prior variance ta² times one minus the filter factor s²/(s² + lopt). -/
theorem least_error_in_terms_of_filter_factor (s sg ta emin lopt : ℝ) (hs : 0 < s) (hsg : 0 < sg) (hta : 0 < ta)
    (eemin : emin = sg ^ 2 * ta ^ 2 / (s ^ 2 * ta ^ 2 + sg ^ 2))
    (elopt : lopt = sg ^ 2 / ta ^ 2) :
    ta ^ 2 * (1 - s ^ 2 / (s ^ 2 + lopt)) = emin := by
  subst elopt eemin
  field_simp
  ring

/-- The expression 1 + q(r − 1)²/(q + r)² for the error ratio er/emin, plus the nonnegative remainder (r − 1)²(q − r)²/[4r(q + r)²], equals (1 + r)²/(4r), which does not depend on q. -/
theorem error_ratio_plus_remainder_eq_bound (q r : ℝ) (hq : 0 < q) (hr : 0 < r) :
    1 + q * (r - 1) ^ 2 / (q + r) ^ 2 + (r - 1) ^ 2 * (q - r) ^ 2 / (4 * r * (q + r) ^ 2) = (1 + r) ^ 2 / (4 * r) := by
  field_simp
  ring

end OptimalTikhonovDampingOfABoron
